import Mathlib

/-!
# Hydroxyl in vitreous GeO₂ beyond the dilute square-root law

Vitreous GeO₂ is in equilibrium with ideal water vapour: H₂O + Ge–O–Ge ⇌ 2 GeOH. Each germanium atom has four bond ends. A fraction θ of all ends carries hydroxyl; the rest pair at random into oxygen bridges. Each pair of hydroxyl groups on one atom adds an energy u, giving the pair factor t = exp(−u/(k_B·T)) at temperature T. With lam the statistical weight per hydroxyl group,

θ = (lam + 3t·lam² + 3t³·lam³ + t⁶·lam⁴)/(1 + 4·lam + 6t·lam² + 4t³·lam³ + t⁶·lam⁴).

Equilibrium requires lam·√(1−θ) = s, where s, proportional to the square root of the water pressure, is the hydroxyl fraction predicted by the dilute law. In the expansion θ = s·(1 − Ac·s + Dc·s² + …), Ac is minus the coefficient of s² in θ, and Dc is the coefficient of s³.
-/

open Real

namespace HydroxylInVitreousGeoBeyondThe

/-- With Ac = 1/2 + 3(1 − t), the sum 3/8 − Ac/2 + (3t − 4) + (3t³ − 18t + 16), which collects the contributions to the s³ coefficient of the hydroxyl fraction, equals Dc = 3t³ − 27t/2 + 85/8. -/
theorem second_correction_coefficient_closed_form (t Ac Dc : ℝ) (ht : 0 < t) (eAc : Ac = 1 / 2 + 3 * (1 - t))
    (eDc : Dc = 3 * t ^ 3 - 27 * t / 2 + 85 / 8) :
    3 / 8 - Ac / 2 + (3 * t - 4) + (3 * t ^ 3 - 18 * t + 16) = Dc := by
  subst eDc eAc
  ring

/-- Without interaction between hydroxyl groups (t = 1), the expression for the hydroxyl fraction reduces to lam/(1 + lam) for every positive weight lam. -/
theorem hydroxyl_fraction_without_interaction (lam : ℝ) (hlam : 0 < lam) :
    (lam + 3 * 1 * lam ^ 2 + 3 * 1 ^ 3 * lam ^ 3 + 1 ^ 6 * lam ^ 4) / (1 + 4 * lam + 6 * 1 * lam ^ 2 + 4 * 1 ^ 3 * lam ^ 3 + 1 ^ 6 * lam ^ 4) = lam / (1 + lam) := by
  field_simp
  ring

end HydroxylInVitreousGeoBeyondThe
